import Mathlib

/-!
# Electron polaron in a crystal of two unit cells

One electron in one band couples linearly to one harmonic vibration branch of a chain with two cells and lattice constant a. The ions are classical, at rest and relaxed to the electron.

A0 and A1 are the electron's real amplitudes at k = 0 and π/a (normalised when A0² + A1² = 2), e0 and e1 the band energies there. h0 and h1 are the phonon energies ħω at q = 0 and π/a. The coupling matrix elements are ga (k = 0) and gb (k = π/a) for q = 0, and gp for q = π/a. S0 and S1 are the coupling sums at the two q; S0/h0 and S1/h1 are the relaxed lattice amplitudes.

In the special case of constant coupling g and phonon energy ħω, the band energies are 0 and W2, P2 = g²/ħω, and c2 is (A0² − A1²)/2 for normalised amplitudes.
-/

open Real

namespace ElectronPolaronInACrystalOf

/-- The derivative of the relaxed polaron energy with respect to A0, at fixed A1, is the band term e0·A0 minus the coupling term in which the relaxed lattice amplitudes S0/h0 and S1/h1 act on the electron. -/
theorem deriv_relaxed_energy_wrt_zone_centre_amplitude (e0 e1 A0 A1 h0 h1 ga gb gp S0 S1 : ℝ) (he0 : 0 < e0) (he1 : 0 < e1) (hA0 : 0 < A0)
    (hA1 : 0 < A1) (hh0 : 0 < h0) (hh1 : 0 < h1) (hga : 0 < ga) (hgb : 0 < gb) (hgp : 0 < gp)
    (eS0 : S0 = (ga * A0 ^ 2 + gb * A1 ^ 2) / 2) (eS1 : S1 = gp * A0 * A1) :
    deriv (fun A0 ↦ (e0 * A0 ^ 2 + e1 * A1 ^ 2) / 2 - (((ga * A0 ^ 2 + gb * A1 ^ 2) / 2) ^ 2 / h0 + (gp * A0 * A1) ^ 2 / h1) / 2) A0 = e0 * A0 - (S0 / h0 * ga * A0 + S1 / h1 * gp * A1) := by
  subst eS1 eS0
  have hder : HasDerivAt (fun A0 ↦ (e0 * A0 ^ 2 + e1 * A1 ^ 2) / 2 - (((ga * A0 ^ 2 + gb * A1 ^ 2) / 2) ^ 2 / h0 + (gp * A0 * A1) ^ 2 / h1) / 2) _ A0 :=
    (((((hasDerivAt_id' _).fun_pow 2).const_mul e0).add_const (e1 * A1 ^ 2)).div_const 2).fun_sub (((((((((hasDerivAt_id' _).fun_pow 2).const_mul ga).add_const (gb * A1 ^ 2)).div_const 2).fun_pow 2).div_const h0).fun_add (((((hasDerivAt_id' _).const_mul gp).mul_const A1).fun_pow 2).div_const h1)).div_const 2)
  rw [hder.deriv]
  ring

/-- At c2 = W2/(2·P2), the two-cell energy measured from the value −P2/2 of the extended state equals −(P2 − W2/2)²/(2·P2). -/
theorem energy_relative_to_extended_state_at_vertex (W2 P2 c2 : ℝ) (hW2 : 0 < W2) (hP2 : 0 < P2) (ec2 : c2 = W2 / (2 * P2)) :
    W2 * (1 - c2) / 2 - P2 * (2 - c2 ^ 2) / 2 + P2 / 2 = (-(P2 - W2 / 2) ^ 2) / (2 * P2) := by
  subst ec2
  field_simp
  ring

end ElectronPolaronInACrystalOf
